import Mathlib

/-!
# Light-front kinematics of electron–photon and electron–positron states

In light-front coordinates (a± = a⁰ ± a³, ħ = c = 1), an on-shell particle of mass m has p⁻ = (p⊥² + m²)/p⁺. Below, mass is the electron mass.

First, an electron of momentum P, with P⊥ = (p1, p2), emits a photon; all three particles are on shell. With k⊥ = (k1, k2), the outgoing electron has p⁺ = xP⁺ and p⊥ = xP⊥ + k⊥, and the photon has q⁺ = (1 − x)P⁺ and q⊥ = (1 − x)P⊥ − k⊥. Del denotes [k⊥² + (1 − x)²mass²]/[x(1 − x)].

Second, an electron and a positron have opposite transverse momenta of magnitude Kt. The electron's plus-momentum fraction zsym is parametrised by a longitudinal momentum K3 as zsym = (1 + K3/Esym)/2, where Esym = √(mass² + Kt² + K3²). The theorems take p1, p2, k1, k2, Kt and K3 positive.
-/

open Real

namespace LightFrontKinematicsOfElectronPhoton

/-- For an electron emitting a photon, the scaled difference of on-shell minus momenta P⁺(p⁻ + q⁻ − P⁻) equals Del = [k⊥² + (1 − x)²mass²]/[x(1 − x)], which does not contain the initial transverse momentum (p1, p2). -/
theorem photon_emission_minus_momentum_difference (p1 p2 mass k1 k2 x Del : ℝ) (hp1 : 0 < p1) (hp2 : 0 < p2) (hmass : 0 < mass)
    (hk1 : 0 < k1) (hk2 : 0 < k2) (hx : 0 < x) (hne : x * (1 - x) ≠ 0) (hne1 : 1 - x ≠ 0)
    (eDel : Del = (k1 ^ 2 + k2 ^ 2 + (1 - x) ^ 2 * mass ^ 2) / (x * (1 - x))) :
    ((x * p1 + k1) ^ 2 + (x * p2 + k2) ^ 2 + mass ^ 2) / x + (((1 - x) * p1 - k1) ^ 2 + ((1 - x) * p2 - k2) ^ 2) / (1 - x) - (p1 ^ 2 + p2 ^ 2 + mass ^ 2) = Del := by
  subst eDel
  field_simp
  ring

/-- For the electron–positron pair, the derivative of the plus fraction zsym with respect to K3 at fixed Kt, divided by zsym(1 − zsym), equals 2/Esym. -/
theorem pair_plus_fraction_jacobian (mass Kt K3 Esym zsym : ℝ) (hmass : 0 < mass) (hKt : 0 < Kt) (hK3 : 0 < K3)
    (hne : zsym * (1 - zsym) ≠ 0) (eEsym : Esym = √(mass ^ 2 + Kt ^ 2 + K3 ^ 2))
    (ezsym : zsym = (1 + K3 / Esym) / 2) :
    deriv (fun K3 ↦ (1 + K3 / √(mass ^ 2 + Kt ^ 2 + K3 ^ 2)) / 2) K3 / (zsym * (1 - zsym)) = 2 / Esym := by
  subst ezsym eEsym
  have hder : HasDerivAt (fun K3 ↦ (1 + K3 / √(mass ^ 2 + Kt ^ 2 + K3 ^ 2)) / 2) _ K3 :=
    (((hasDerivAt_id' _).fun_div ((((hasDerivAt_id' _).fun_pow 2).const_add (mass ^ 2 + Kt ^ 2)).sqrt (by positivity)) (by positivity)).const_add 1).div_const 2
  rw [hder.deriv]
  grind

end LightFrontKinematicsOfElectronPhoton
